import Mathlib

/-!
# Latch parameters from three counts of unresolved reads, and their sensitivities

A latch amplifies its input exponentially in time, and a read is unresolved if the decision level is not yet reached. The input is Gaussian with standard deviation b. An opposing input, raised twice by the step w, gives it the means m + w, m and m − w. The unresolved fraction is taken as proportional to exp(−mean²/(2b²)), an approximation for a narrow unresolved range.

In this order of settings, y1, y2 and y3 are the natural logarithms of the unresolved counts, each count above 1, from equal numbers of reads. Sy = 2·y2 − y1 − y3 is their curvature, Gy = (y3 − y1)/2 their half-difference, gy = Gy/Sy, and By = (1/Sy + gy²)/2.

The estimates are 1/√Sy for b/w, gy for m/w, and log(Sy)/2 − Gy²/(2·Sy) − y2 plus a constant for the read time divided by the latch's time constant.
-/

open Real

namespace LatchParametersFromThreeCountsOf

/-- Twice the Gaussian exponent at the middle setting minus the exponents at the two outer settings equals the squared step divided by the variance of the input. -/
theorem curvature_of_gaussian_exponents (m w b : ℝ) (hm : 0 < m) (hw : 0 < w) (hb : 0 < b) :
    (-2) * m ^ 2 / (2 * b ^ 2) + (m + w) ^ 2 / (2 * b ^ 2) + (m - w) ^ 2 / (2 * b ^ 2) = w ^ 2 / b ^ 2 := by
  ring

/-- Half the difference between the Gaussian exponents at the third and first settings equals the step times the middle mean, divided by the variance of the input. -/
theorem half_difference_of_gaussian_exponents (m w b : ℝ) (hm : 0 < m) (hw : 0 < w) (hb : 0 < b) :
    ((-(m - w) ^ 2) / (2 * b ^ 2) + (m + w) ^ 2 / (2 * b ^ 2)) / 2 = w * m / b ^ 2 := by
  ring

/-- The derivative of the estimated standard deviation, in units of the step, with respect to the middle log count is −1/(Sy·√Sy). -/
theorem deriv_deviation_estimate_middle_log_count (y1 y3 y2 Sy : ℝ) (hy1 : 0 < y1) (hy3 : 0 < y3) (hy2 : 0 < y2)
    (hne : √(2 * y2 - y1 - y3) ≠ 0) (hne1 : Sy ≠ 0) (hne2 : √Sy ≠ 0)
    (eSy : Sy = 2 * y2 - y1 - y3) :
    deriv (fun y2 ↦ 1 / √(2 * y2 - y1 - y3)) y2 = (-1) / √Sy / Sy := by
  subst eSy
  have hder : HasDerivAt (fun y2 ↦ 1 / √(2 * y2 - y1 - y3)) _ y2 :=
    (hasDerivAt_const _ 1).fun_div (((((hasDerivAt_id' _).const_mul 2).sub_const y1).sub_const y3).sqrt (by positivity)) hne
  rw [hder.deriv]
  grind

/-- The derivative of the estimated middle mean, in units of the step, with respect to the first log count is (gy − 1/2)/Sy. -/
theorem deriv_mean_estimate_first_log_count (y1 y3 y2 Sy Gy gy : ℝ) (hy1 : 0 < y1) (hy3 : 0 < y3) (hy2 : 0 < y2) (hne : Sy ≠ 0)
    (hne1 : 2 * y2 - y1 - y3 ≠ 0) (eSy : Sy = 2 * y2 - y1 - y3) (eGy : Gy = (y3 - y1) / 2)
    (egy : gy = Gy / Sy) :
    deriv (fun y1 ↦ (y3 - y1) / 2 / (2 * y2 - y1 - y3)) y1 = (gy - 1 / 2) / Sy := by
  subst egy eGy eSy
  have hder : HasDerivAt (fun y1 ↦ (y3 - y1) / 2 / (2 * y2 - y1 - y3)) _ y1 :=
    (((hasDerivAt_id' _).const_sub y3).div_const 2).fun_div (((hasDerivAt_id' _).const_sub (2 * y2)).sub_const y3) hne1
  rw [hder.deriv]
  field_simp
  ring

/-- The derivative of the estimated middle mean, in units of the step, with respect to the middle log count is −2·gy/Sy. -/
theorem deriv_mean_estimate_middle_log_count (y1 y3 y2 Sy Gy gy : ℝ) (hy1 : 0 < y1) (hy3 : 0 < y3) (hy2 : 0 < y2) (hne : Sy ≠ 0)
    (hne1 : 2 * y2 - y1 - y3 ≠ 0) (eSy : Sy = 2 * y2 - y1 - y3) (eGy : Gy = (y3 - y1) / 2)
    (egy : gy = Gy / Sy) :
    deriv (fun y2 ↦ (y3 - y1) / 2 / (2 * y2 - y1 - y3)) y2 = (-2) * gy / Sy := by
  subst egy eGy eSy
  have hder : HasDerivAt (fun y2 ↦ (y3 - y1) / 2 / (2 * y2 - y1 - y3)) _ y2 :=
    (hasDerivAt_const _ ((y3 - y1) / 2)).fun_div ((((hasDerivAt_id' _).const_mul 2).sub_const y1).sub_const y3) hne1
  rw [hder.deriv]
  field_simp
  ring

/-- The derivative of the estimated middle mean, in units of the step, with respect to the third log count is (gy + 1/2)/Sy. -/
theorem deriv_mean_estimate_third_log_count (y1 y3 y2 Sy Gy gy : ℝ) (hy1 : 0 < y1) (hy3 : 0 < y3) (hy2 : 0 < y2) (hne : Sy ≠ 0)
    (hne1 : 2 * y2 - y1 - y3 ≠ 0) (eSy : Sy = 2 * y2 - y1 - y3) (eGy : Gy = (y3 - y1) / 2)
    (egy : gy = Gy / Sy) :
    deriv (fun y3 ↦ (y3 - y1) / 2 / (2 * y2 - y1 - y3)) y3 = (gy + 1 / 2) / Sy := by
  subst egy eGy eSy
  have hder : HasDerivAt (fun y3 ↦ (y3 - y1) / 2 / (2 * y2 - y1 - y3)) _ y3 :=
    (((hasDerivAt_id' _).sub_const y1).div_const 2).fun_div ((hasDerivAt_id' _).const_sub (2 * y2 - y1)) hne1
  rw [hder.deriv]
  field_simp
  ring

/-- The count-dependent part of the estimated ratio of read time to time constant has the derivative gy/2 − By with respect to the first log count. -/
theorem deriv_time_ratio_estimate_first_log_count (y1 y3 y2 Sy Gy gy By : ℝ) (hy1 : 0 < y1) (hy3 : 0 < y3) (hy2 : 0 < y2) (hne : Sy ≠ 0)
    (hne1 : 2 * (2 * y2 - y1 - y3) ≠ 0) (eSy : Sy = 2 * y2 - y1 - y3)
    (eGy : Gy = (y3 - y1) / 2) (egy : gy = Gy / Sy) (eBy : By = (1 / Sy + gy ^ 2) / 2) :
    deriv (fun y1 ↦ log (2 * y2 - y1 - y3) / 2 - ((y3 - y1) / 2) ^ 2 / (2 * (2 * y2 - y1 - y3)) - y2) y1 = gy / 2 - By := by
  subst eBy egy eGy eSy
  have hder : HasDerivAt (fun y1 ↦ log (2 * y2 - y1 - y3) / 2 - ((y3 - y1) / 2) ^ 2 / (2 * (2 * y2 - y1 - y3)) - y2) _ y1 :=
    ((((((hasDerivAt_id' _).const_sub (2 * y2)).sub_const y3).log (by positivity)).div_const 2).fun_sub (((((hasDerivAt_id' _).const_sub y3).div_const 2).fun_pow 2).fun_div ((((hasDerivAt_id' _).const_sub (2 * y2)).sub_const y3).const_mul 2) hne1)).sub_const y2
  rw [hder.deriv]
  field_simp
  ring

/-- The count-dependent part of the estimated ratio of read time to time constant has the derivative 2·By − 1 with respect to the middle log count. -/
theorem deriv_time_ratio_estimate_middle_log_count (y1 y3 y2 Sy Gy gy By : ℝ) (hy1 : 0 < y1) (hy3 : 0 < y3) (hy2 : 0 < y2) (hne : Sy ≠ 0)
    (hne1 : 2 * (2 * y2 - y1 - y3) ≠ 0) (eSy : Sy = 2 * y2 - y1 - y3)
    (eGy : Gy = (y3 - y1) / 2) (egy : gy = Gy / Sy) (eBy : By = (1 / Sy + gy ^ 2) / 2) :
    deriv (fun y2 ↦ log (2 * y2 - y1 - y3) / 2 - ((y3 - y1) / 2) ^ 2 / (2 * (2 * y2 - y1 - y3)) - y2) y2 = 2 * By - 1 := by
  subst eBy egy eGy eSy
  have hder : HasDerivAt (fun y2 ↦ log (2 * y2 - y1 - y3) / 2 - ((y3 - y1) / 2) ^ 2 / (2 * (2 * y2 - y1 - y3)) - y2) _ y2 :=
    (((((((hasDerivAt_id' _).const_mul 2).sub_const y1).sub_const y3).log (by positivity)).div_const 2).fun_sub ((hasDerivAt_const _ (((y3 - y1) / 2) ^ 2)).fun_div (((((hasDerivAt_id' _).const_mul 2).sub_const y1).sub_const y3).const_mul 2) hne1)).fun_sub (hasDerivAt_id' _)
  rw [hder.deriv]
  field_simp
  ring

/-- The count-dependent part of the estimated ratio of read time to time constant has the derivative −By − gy/2 with respect to the third log count. -/
theorem deriv_time_ratio_estimate_third_log_count (y1 y3 y2 Sy Gy gy By : ℝ) (hy1 : 0 < y1) (hy3 : 0 < y3) (hy2 : 0 < y2) (hne : Sy ≠ 0)
    (hne1 : 2 * (2 * y2 - y1 - y3) ≠ 0) (eSy : Sy = 2 * y2 - y1 - y3)
    (eGy : Gy = (y3 - y1) / 2) (egy : gy = Gy / Sy) (eBy : By = (1 / Sy + gy ^ 2) / 2) :
    deriv (fun y3 ↦ log (2 * y2 - y1 - y3) / 2 - ((y3 - y1) / 2) ^ 2 / (2 * (2 * y2 - y1 - y3)) - y2) y3 = (-By) - gy / 2 := by
  subst eBy egy eGy eSy
  have hder : HasDerivAt (fun y3 ↦ log (2 * y2 - y1 - y3) / 2 - ((y3 - y1) / 2) ^ 2 / (2 * (2 * y2 - y1 - y3)) - y2) _ y3 :=
    (((((hasDerivAt_id' _).const_sub (2 * y2 - y1)).log (by positivity)).div_const 2).fun_sub (((((hasDerivAt_id' _).sub_const y1).div_const 2).fun_pow 2).fun_div (((hasDerivAt_id' _).const_sub (2 * y2 - y1)).const_mul 2) hne1)).sub_const y2
  rw [hder.deriv]
  field_simp
  ring

end LatchParametersFromThreeCountsOf
